import Mathlib

/-!
# The dissociative-excitation floor in oxygen actinometry

Oxygen actinometry infers the atom fraction xs = nO/nM (nO, nM: densities of O and O₂) from the intensity ratio of an O line to an argon line. The discharge is uniform, steady and optically thin. The emitting O level is fed only by direct electron impact on O and dissociative excitation of O₂, with rate coefficients kes and kds. Ignoring the second channel gives the reading xs+fs, with floor fs = kds/kes. Electrons are Maxwellian with temperature th (in energy units). The cross sections are steps of heights se (direct) and sd (dissociative), with thresholds Es and Es+Ds, where Ds is the dissociation energy. Then fs = (sd/se)·(th+Es+Ds)/(th+Es)·exp(−Ds/th). An overestimated floor is written (1+eps)·fs or fs+ds, with relative excess eps or absolute excess ds. Where the atom fraction doubles at fixed floor, xs is its initial value.
-/

open Real

namespace TheDissociativeExcitationFloorInOxygen

/-- The uncorrected reading nO/nM + kds/kes exceeds the true atom fraction nO/nM by the relative amount (kds/kes)·(nM/nO). -/
theorem relative_overestimate_of_uncorrected_reading (nO nM kes kds : ℝ) (hnO : 0 < nO) (hnM : 0 < nM) (hkes : 0 < kes) (hkds : 0 < kds) :
    (nO / nM + kds / kes - nO / nM) / (nO / nM) = kds / kes * (nM / nO) := by
  field_simp
  ring

/-- If the atom fraction doubles at fixed floor, twice the first reading minus the second reading equals the floor fs. -/
theorem floor_from_readings_before_and_after_doubling (xs fs : ℝ) (hxs : 0 < xs) (hfs : 0 < fs) :
    2 * (xs + fs) - (2 * xs + fs) = fs := by
  ring

/-- Subtracting the overestimated floor (1 + eps)·fs from the reading xs + fs gives an atom fraction with relative error −eps·fs/xs. -/
theorem relative_error_from_overestimated_floor (xs fs eps : ℝ) (hxs : 0 < xs) (hfs : 0 < fs) (heps : 0 < eps) :
    (xs + fs - (1 + eps) * fs - xs) / xs = (-eps) * fs / xs := by
  ring

/-- The derivative of the logarithm of the floor with respect to the electron temperature th is Ds/th² − Ds/((th + Es)(th + Es + Ds)). -/
theorem temperature_derivative_of_log_floor (th Es Ds se sd : ℝ) (hth : 0 < th) (hEs : 0 < Es) (hDs : 0 < Ds) (hse : 0 < se)
    (hsd : 0 < sd) :
    deriv (fun th ↦ log (sd / se * (th + Es + Ds) / (th + Es) * exp ((-Ds) / th))) th = Ds / th ^ 2 - Ds / ((th + Es) * (th + Es + Ds)) := by
  have hder : HasDerivAt (fun th ↦ log (sd / se * (th + Es + Ds) / (th + Es) * exp ((-Ds) / th))) _ th :=
    ((((((hasDerivAt_id' _).add_const Es).add_const Ds).const_mul (sd / se)).fun_div ((hasDerivAt_id' _).add_const Es) (by positivity)).fun_mul ((hasDerivAt_const _ (-Ds)).fun_div (hasDerivAt_id' _) (by positivity)).exp).log (by positivity)
  rw [hder.deriv]
  field_simp
  ring

/-- When the atom fraction doubles from xs at fixed floor, the ratio of the second uncorrected reading to the first is 2 − fs/(xs + fs). -/
theorem uncorrected_gain_for_doubled_atom_fraction (xs fs : ℝ) (hxs : 0 < xs) (hfs : 0 < fs) :
    (2 * xs + fs) / (xs + fs) = 2 - fs / (xs + fs) := by
  field_simp
  ring

/-- If the overestimated floor fs + ds is subtracted from the readings before and after a doubling of the atom fraction, the ratio of the second result to the first is 2 + ds/(xs − ds), provided xs ≠ ds. -/
theorem overcorrected_gain_for_doubled_atom_fraction (xs fs ds : ℝ) (hxs : 0 < xs) (hfs : 0 < fs) (hds : 0 < ds)
    (hne : xs + fs - (fs + ds) ≠ 0) (hne1 : xs - ds ≠ 0) :
    (2 * xs + fs - (fs + ds)) / (xs + fs - (fs + ds)) = 2 + ds / (xs - ds) := by
  field_simp
  ring

end TheDissociativeExcitationFloorInOxygen
